import Mathlib

/-!
# Noise factor and noise measure of cascaded amplifier stages

Linear amplifier stages with equal source and output impedances and uncorrelated noise are cascaded; the source is at T₀ = 290 K. F1, F2, F3 are their noise factors, G1, G2, G3 their available gains (power ratios), and M1, M2, M3 their noise measures, M = (F−1)/(1−1/G). A stage turns input noise density S into G[S+(F−1)kT₀], with Boltzmann's constant k. A passive network at T₀ with loss Ls has gain 1/Ls and noise factor Ls.

A model transistor has input resistance r_g (at T₀) in series with capacitance C_gs, transconductance g_m, and output resistance r_ds (noise temperature T_d). Its source has resistance R_s and cancels the reactance of C_gs at angular frequency ω. With x = R_s/r_g, ks = (g_m/(ωC_gs))²·r_ds/r_g and ts = T_d/T₀, its available gain Gs = ks·x/(1+x)² and noise factor Fs = 1+1/x+ts·(1+x)²/(ks·x) are taken as given.
-/

open Real

namespace NoiseFactorAndNoiseMeasureOf

/-- The output noise density of three cascaded stages, in units of kT₀, divided by the total gain G1·G2·G3 equals Friis's expression F1 + (F2 − 1)/G1 + (F3 − 1)/(G1·G2). -/
theorem friis_formula_three_stages (F1 F2 F3 G1 G2 G3 : ℝ) (hF1 : 0 < F1) (hF2 : 0 < F2) (hF3 : 0 < F3) (hG1 : 0 < G1)
    (hG2 : 0 < G2) (hG3 : 0 < G3) :
    G3 * (G2 * (G1 * F1 + F2 - 1) + F3 - 1) / (G1 * G2 * G3) = F1 + (F2 - 1) / G1 + (F3 - 1) / (G1 * G2) := by
  field_simp
  ring

/-- For two stages with gains different from one, the Friis noise factor of the order 1, 2 minus that of the order 2, 1 equals (1 − 1/G1)(1 − 1/G2)(M1 − M2). -/
theorem noise_factor_difference_of_two_stage_orders (F1 F2 G1 G2 M1 M2 : ℝ) (hF1 : 0 < F1) (hF2 : 0 < F2) (hG1 : 0 < G1) (hG2 : 0 < G2)
    (hne : 1 - 1 / G1 ≠ 0) (hne1 : 1 - 1 / G2 ≠ 0) (eM1 : M1 = (F1 - 1) / (1 - 1 / G1))
    (eM2 : M2 = (F2 - 1) / (1 - 1 / G2)) :
    F1 + (F2 - 1) / G1 - (F2 + (F1 - 1) / G2) = (1 - 1 / G1) * (1 - 1 / G2) * (M1 - M2) := by
  subst eM2 eM1
  grind

/-- For G2 and G3 different from one, the contribution of the last two stages to the Friis noise factor in the order 1, 2, 3 minus that in the order 1, 3, 2 equals (1 − 1/G2)(1 − 1/G3)(M2 − M3)/G1. -/
theorem noise_factor_difference_on_exchanging_last_two_of_three_stages (F2 F3 G1 G2 G3 M2 M3 : ℝ) (hF2 : 0 < F2) (hF3 : 0 < F3) (hG1 : 0 < G1) (hG2 : 0 < G2)
    (hG3 : 0 < G3) (hne : 1 - 1 / G2 ≠ 0) (hne1 : 1 - 1 / G3 ≠ 0)
    (eM2 : M2 = (F2 - 1) / (1 - 1 / G2)) (eM3 : M3 = (F3 - 1) / (1 - 1 / G3)) :
    (F2 - 1) / G1 + (F3 - 1) / (G1 * G2) - ((F3 - 1) / G1 + (F2 - 1) / (G1 * G3)) = (1 - 1 / G2) * (1 - 1 / G3) * (M2 - M3) / G1 := by
  subst eM3 eM2
  grind

/-- For a stage with gain different from one, one plus the noise measure equals (F1·G1 − 1)/(G1 − 1). -/
theorem one_plus_noise_measure_from_noise_factor_and_gain (F1 G1 M1 : ℝ) (hF1 : 0 < F1) (hG1 : 0 < G1) (hne : 1 - 1 / G1 ≠ 0) (hne1 : G1 - 1 ≠ 0)
    (eM1 : M1 = (F1 - 1) / (1 - 1 / G1)) :
    1 + M1 = (F1 * G1 - 1) / (G1 - 1) := by
  subst eM1
  field_simp
  ring

/-- A stage preceded by a loss Ls forms a cell with noise factor Ls·F1 and gain G1/Ls. For G1 different from one and from Ls, one plus the noise measure of this cell equals (1 + M1)·Ls·(G1 − 1)/(G1 − Ls). -/
theorem one_plus_noise_measure_of_stage_with_input_loss (F1 G1 Ls M1 : ℝ) (hF1 : 0 < F1) (hG1 : 0 < G1) (hLs : 0 < Ls) (hne : 1 - 1 / G1 ≠ 0)
    (hne1 : 1 - Ls / G1 ≠ 0) (hne2 : G1 - Ls ≠ 0) (eM1 : M1 = (F1 - 1) / (1 - 1 / G1)) :
    1 + (Ls * F1 - 1) / (1 - Ls / G1) = (1 + M1) * Ls * (G1 - 1) / (G1 - Ls) := by
  subst eM1
  grind

/-- For x > 0, the derivative of the transistor's available gain ks·x/(1 + x)² with respect to the normalized source resistance x is ks·(1 − x)/(1 + x)³. -/
theorem transistor_gain_derivative_in_source_resistance (ks x : ℝ) (hks : 0 < ks) (hx : 0 < x) :
    deriv (fun x ↦ ks * x / (1 + x) ^ 2) x = ks * (1 - x) / (1 + x) ^ 3 := by
  have hder : HasDerivAt (fun x ↦ ks * x / (1 + x) ^ 2) _ x :=
    ((hasDerivAt_id' _).const_mul ks).fun_div (((hasDerivAt_id' _).const_add 1).fun_pow 2) (by positivity)
  rw [hder.deriv]
  field_simp
  ring

/-- Where the gain Gs differs from one, the transistor's noise measure (Fs − 1)/(1 − 1/Gs) at the normalized source resistance x equals (ks + ts·(1 + x)²)/(ks·x − (1 + x)²). -/
theorem transistor_noise_measure_in_terms_of_source_resistance (ks x ts Fs Gs : ℝ) (hks : 0 < ks) (hx : 0 < x) (hts : 0 < ts) (hne : 1 - 1 / Gs ≠ 0)
    (hne1 : ks * x - (1 + x) ^ 2 ≠ 0) (eFs : Fs = 1 + 1 / x + ts * (1 + x) ^ 2 / (ks * x))
    (eGs : Gs = ks * x / (1 + x) ^ 2) :
    (Fs - 1) / (1 - 1 / Gs) = (ks + ts * (1 + x) ^ 2) / (ks * x - (1 + x) ^ 2) := by
  subst eGs eFs
  field_simp
  ring

end NoiseFactorAndNoiseMeasureOf
